# Error bounds for ADC(1) and ADC(2) on the lowest singlet excitation of the half-filled Hubbard dimer

## How far off are the first two ADC orders?

Take two sites with two electrons, hopping $t>0$ and on-site repulsion $U\ge 0$. In the basis of the covalent singlet and the two ionic configurations, the singlet Hamiltonian is

$$H=\begin{pmatrix}0&-s&-s\\-s&U&0\\-s&0&U\end{pmatrix},\qquad s=\sqrt2\,t .$$

I find the eigenvalues $U$ and $\tfrac12\left(U\pm\sqrt{U^2+16t^2}\right)$. Writing $W$ for the lowest singlet excitation energy, I believe that ADC(1), which gives $2t+U/2$ from the restricted Hartree–Fock ground state, is too low by at most $U^2/(16t)$, and that ADC(2), which adds $U^2/(16t)$, is too high by at most $U^4/(1024t^3)$. A series expansion suggests these numbers, but I want actual inequalities, valid at every $U$. Can this be made rigorous and checked by machine, with the ADC energies computed from the Hamiltonian and not just written down?

## One odd singlet, and an error that sits in the ground state

Energies are measured so that the covalent singlet has diagonal energy $0$. A singlet state has amplitudes $(v_0,v_1,v_2)$, with $v_0$ covalent and $v_1,v_2$ ionic. An excitation energy is a positive difference between a level and the lowest level, and $W$ is the smallest of these. Put $R=\sqrt{U^2+16t^2}$. The molecular-orbital configurations are

$$b=\left(\tfrac{\sqrt2}{2},\tfrac12,\tfrac12\right),\quad d=\left(\tfrac{\sqrt2}{2},-\tfrac12,-\tfrac12\right),\quad x=\left(0,\tfrac{\sqrt2}{2},-\tfrac{\sqrt2}{2}\right).$$

They have both electrons in the bonding orbital, both in the antibonding orbital, and one in each. The bounds hold for either sign of $U$, so the condition $U\ge0$ is not needed.

### Exact levels

The eigenvalue equation $Hv=Ev$ reads

$$-\sqrt2\,t(v_1+v_2)=Ev_0,\qquad -\sqrt2\,t\,v_0=(E-U)v_1=(E-U)v_2 .$$

Suppose $E\ne U$. If $v_0$ were zero, then $v_1$ and $v_2$ would vanish too, so $v_0\neq0$. Multiplying the first equation by $E-U$ and inserting the others gives $4t^2v_0=E(E-U)v_0$, hence $E^2-UE-4t^2=0$ and $E=(U\pm R)/2$.

Conversely, each of these two values has the eigenvector $(E-U,-\sqrt2\,t,-\sqrt2\,t)$, which is normalised on division by $\sqrt{(E-U)^2+4t^2}$. The value $E=U$ has the eigenvector $(0,1,-1)$, whose normalised form is $x$.

Since $R>|U|$, the ground level is $E_0=(U-R)/2$. The other two levels lie above it by $(U+R)/2$ and $R$, and the first is smaller because $U<R$. Therefore $W=(U+R)/2$.

### The two ADC energies

Applying $H$ to the configurations gives

$$\langle b|H|b\rangle=\tfrac U2-2t,\quad \langle d|H|d\rangle=\tfrac U2+2t,\quad \langle x|H|x\rangle=U,\quad \langle d|H|b\rangle=-\tfrac U2,$$

while $x$ couples to neither $b$ nor $d$: it is odd under exchange of the sites and they are even. The algebraic diagrammatic construction (ADC) is used here with $b$ as its reference, the restricted Hartree–Fock solution that keeps the site symmetry; a symmetry-broken reference would give other numbers. ADC(1) is the energy of $x$ relative to $b$:

$$A_1=U-\left(\tfrac U2-2t\right)=2t+\tfrac U2 .$$

At second order, the coupling to $d$ lowers the ground state by $(U/2)^2/(4t)$, where $4t$ is the gap between $d$ and $b$ at $U=0$. The excitation energy rises by the same amount:

$$A_2=2t+\tfrac U2+\tfrac{U^2}{16t}.$$

Because $x$ is already an exact eigenstate, the error of each scheme is entirely an error in the ground-state energy.

### Enclosing the square root

Let $a=U^2/(16t)$ and $\beta=U^4/(1024t^3)$, so that $U^2=16ta$ and $a^2=4t\beta$. Then $R^2=16t^2+16ta$, and

$$(4t)^2\le R^2\le R^2+4a^2=(4t+2a)^2 ,$$

so $4t\le R\le 4t+2a$. Since $W-A_1=(R-4t)/2$, this gives $0\le W-A_1\le a$.

For ADC(2), let $\delta=4t+2a-R\ge0$, so that $A_2-W=\delta/2$. Factoring the difference of squares,

$$4a^2=\delta\,(4t+2a+R)\ge 8t\,\delta ,$$

because $R\ge4t$ and $a\ge0$. Hence $\delta\le a^2/(2t)=2\beta$, and $0\le A_2-W\le\beta$.

If $W=A_1$, then $R=4t$ and $U=0$. If $W=A_2$, then $R=4t+2a$, which forces $a=0$ and again $U=0$. Conversely, at $U=0$ both bounds are zero, so both schemes are exact.

### What the Lean statements say

`singletH t U` is the matrix $H$. `levels t U` is the set of real $E$ for which some nonzero real vector satisfies the eigenvalue equation; real vectors suffice because $H$ is real and symmetric. `excitations t U` contains the positive distances from the least level, and `root t U` is $R$. The vectors `bonding`, `antibonding` and `single` are $b$, $d$ and $x$, and `elem` is a matrix element of $H$ between two such vectors.

The main theorem, `adc_error_bounds`, assumes `0 < t` and `IsLeast (excitations t U) W`, which says that $W$ is the lowest singlet excitation energy. It concludes the four inequalities. The theorem `lowest_excitation` shows that such a $W$ exists and gives its value, and `adc_exact_iff` states that each scheme is exact precisely when $U=0$.

The definitions `adc1` and `adc2` build the energies from matrix elements, as above. They express what ADC amounts to for the odd singlet of this dimer, which symmetry leaves uncoupled; the general ADC equations for the polarization propagator are not constructed. Strict ADC(2) also has an even singlet root, the double excitation, at $4t$. For $U\ge3t$ that root lies below $A_2$, so $A_2$ is then not the lowest ADC(2) root, but it is still the one that belongs to the exact state with excitation energy $W$. The $3\times3$ matrix is likewise the starting point and is not derived from fermion operators. Triplet states are absent, so "lowest" means lowest among singlets.

The positivity condition in `excitations` matters. With $w\ge0$ in place of $w>0$, the ground level would count as an excitation of itself, the least element would be $0$, and the lower bound for ADC(1) would already fail at $U=0$.

The condition $t>0$ matters as well. For $t=-1$, $U=0$ the levels are $-2,0,2$ and $W=2$, but $A_1=-2$: the error is $4$, while the claimed bound is $0$. In this example the configuration called bonding is the highest state and no longer the reference for an excitation.

```lean
import Mathlib

open Matrix

namespace HubbardDimerADC

noncomputable section

/-- Singlet Hamiltonian of the half-filled Hubbard dimer, in the basis of the covalent singlet
and the two ionic configurations, with hopping `t` and on-site interaction `U`. -/
def singletH (t U : ℝ) : Matrix (Fin 3) (Fin 3) ℝ :=
  !![0, -(√2 * t), -(√2 * t); -(√2 * t), U, 0; -(√2 * t), 0, U]

/-- The singlet energy levels: the eigenvalues of the Hamiltonian. -/
def levels (t U : ℝ) : Set ℝ := {E | ∃ v : Fin 3 → ℝ, v ≠ 0 ∧ singletH t U *ᵥ v = E • v}

/-- The singlet excitation energies: positive distances of levels from the lowest level. -/
def excitations (t U : ℝ) : Set ℝ :=
  {w | 0 < w ∧ ∃ E₀, IsLeast (levels t U) E₀ ∧ E₀ + w ∈ levels t U}

/-- The square root that appears in the exact energies. -/
def root (t U : ℝ) : ℝ := √(U ^ 2 + 16 * t ^ 2)

/-- Configuration with both electrons in the bonding orbital. -/
def bonding : Fin 3 → ℝ := ![√2 / 2, 1 / 2, 1 / 2]

/-- Configuration with both electrons in the antibonding orbital. -/
def antibonding : Fin 3 → ℝ := ![√2 / 2, -1 / 2, -1 / 2]

/-- Singlet with one electron in each of the two orbitals. -/
def single : Fin 3 → ℝ := ![0, √2 / 2, -(√2 / 2)]

/-- Matrix element of the Hamiltonian between two singlet states. -/
def elem (t U : ℝ) (a b : Fin 3 → ℝ) : ℝ := a ⬝ᵥ (singletH t U *ᵥ b)

/-- ADC(1) excitation energy: the singly excited singlet relative to the bonding
configuration. -/
def adc1 (t U : ℝ) : ℝ := elem t U single single - elem t U bonding bonding

/-- ADC(2) excitation energy of the singly excited singlet: ADC(1) plus the second-order term from
the coupling of the bonding configuration to the double excitation, with the energy denominator
taken at `U = 0`. -/
def adc2 (t U : ℝ) : ℝ :=
  adc1 t U + (elem t U antibonding bonding) ^ 2 /
    (elem t 0 antibonding antibonding - elem t 0 bonding bonding)

/-- Action of the Hamiltonian on the three amplitudes of a singlet state. -/
theorem singletH_mulVec (t U : ℝ) (v : Fin 3 → ℝ) :
    (singletH t U *ᵥ v) 0 = -(√2 * t * v 1) - √2 * t * v 2 ∧
    (singletH t U *ᵥ v) 1 = -(√2 * t * v 0) + U * v 1 ∧
    (singletH t U *ᵥ v) 2 = -(√2 * t * v 0) + U * v 2 := by
  refine ⟨?_, ?_, ?_⟩ <;>
    simp [singletH, Matrix.mulVec, dotProduct, Fin.sum_univ_three]
  ring

/-- The singlet levels are `U` and `(U ± √(U² + 16t²))/2`. -/
theorem mem_levels_iff {t : ℝ} (ht : 0 < t) (U E : ℝ) :
    E ∈ levels t U ↔ E = U ∨ E = (U - root t U) / 2 ∨ E = (U + root t U) / 2 := by
  have h2 : √2 ^ 2 = (2 : ℝ) := Real.sq_sqrt (by norm_num)
  have hR : root t U ^ 2 = U ^ 2 + 16 * t ^ 2 := Real.sq_sqrt (by positivity)
  -- the eigenvalue equation in components
  have comp : ∀ (E : ℝ) (v : Fin 3 → ℝ), singletH t U *ᵥ v = E • v ↔
      -(√2 * t * v 1) - √2 * t * v 2 = E * v 0 ∧
      -(√2 * t * v 0) + U * v 1 = E * v 1 ∧ -(√2 * t * v 0) + U * v 2 = E * v 2 := by
    intro E v
    obtain ⟨a0, a1, a2⟩ := singletH_mulVec t U v
    constructor
    · intro h
      exact ⟨a0.symm.trans (congrFun h 0), a1.symm.trans (congrFun h 1),
        a2.symm.trans (congrFun h 2)⟩
    · rintro ⟨e0, e1, e2⟩
      funext i
      fin_cases i
      exacts [a0.trans e0, a1.trans e1, a2.trans e2]
  constructor
  · rintro ⟨v, hv, h⟩
    obtain ⟨e0, e1, e2⟩ := (comp E v).1 h
    by_cases hE : E = U
    · exact Or.inl hE
    right
    -- away from `E = U` the covalent amplitude cannot vanish
    have hv0 : v 0 ≠ 0 := by
      intro h0
      rw [h0] at e1 e2
      have h1 : v 1 = 0 :=
        mul_left_cancel₀ (sub_ne_zero.2 hE) (by linear_combination -e1)
      have h3 : v 2 = 0 :=
        mul_left_cancel₀ (sub_ne_zero.2 hE) (by linear_combination -e2)
      apply hv
      funext i
      fin_cases i
      exacts [h0, h1, h3]
    have key : E * (E - U) = 4 * t ^ 2 := mul_right_cancel₀ hv0 (by
      linear_combination -(E - U) * e0 + √2 * t * (e1 + e2) + 2 * t ^ 2 * v 0 * h2)
    have hprod : (E - (U - root t U) / 2) * (E - (U + root t U) / 2) = 0 := by
      linear_combination key - hR / 4
    rcases mul_eq_zero.1 hprod with h | h
    · exact Or.inl (sub_eq_zero.1 h)
    · exact Or.inr (sub_eq_zero.1 h)
  · -- explicit eigenvectors, even under exchange of the two sites
    have even : ∀ E : ℝ, E * (E - U) = 4 * t ^ 2 → E ∈ levels t U := by
      intro E key
      refine ⟨![E - U, -(√2 * t), -(√2 * t)], ?_, (comp E _).2 ⟨?_, ?_, ?_⟩⟩
      · intro h
        have h1 : -(√2 * t) = 0 := congrFun h 1
        have hs : 0 < √2 * t := by positivity
        linarith
      · simp only [Matrix.cons_val]
        linear_combination 2 * t ^ 2 * h2 - key
      · simp only [Matrix.cons_val]
        ring
      · simp only [Matrix.cons_val]
        ring
    rintro (h | h | h)
    · rw [h]
      refine ⟨![0, 1, -1], ?_, (comp U _).2 ⟨?_, ?_, ?_⟩⟩
      · intro h
        have h1 : (1 : ℝ) = 0 := congrFun h 1
        exact one_ne_zero h1
      all_goals
        simp only [Matrix.cons_val]
        ring
    · exact even E (by rw [h]; linear_combination hR / 4)
    · exact even E (by rw [h]; linear_combination hR / 4)

/-- For `t > 0`, the lowest singlet excitation energy is `(U + √(U² + 16t²))/2`. -/
theorem lowest_excitation {t : ℝ} (ht : 0 < t) (U : ℝ) :
    IsLeast (excitations t U) ((U + root t U) / 2) := by
  have h1 : U < root t U := Real.lt_sqrt_of_sq_lt (by nlinarith [pow_pos ht 2])
  have h2 : -U < root t U := Real.lt_sqrt_of_sq_lt (by nlinarith [pow_pos ht 2])
  have ground : IsLeast (levels t U) ((U - root t U) / 2) := by
    refine ⟨(mem_levels_iff ht U _).2 (Or.inr (Or.inl rfl)), fun E hE => ?_⟩
    rcases (mem_levels_iff ht U E).1 hE with h | h | h <;> linarith
  refine ⟨⟨by linarith, _, ground, (mem_levels_iff ht U _).2 (Or.inl (by ring))⟩, ?_⟩
  rintro w ⟨hw, E₀, hE₀, hl⟩
  have h0 := hE₀.unique ground
  rcases (mem_levels_iff ht U _).1 hl with h | h | h <;> linarith

/-- The Hamiltonian in the molecular-orbital configurations: the singly excited singlet is
decoupled from the other two, which are coupled by `-U/2`. -/
theorem orbital_elements (t U : ℝ) :
    elem t U bonding bonding = U / 2 - 2 * t ∧
    elem t U antibonding antibonding = U / 2 + 2 * t ∧
    elem t U single single = U ∧ elem t U antibonding bonding = -U / 2 ∧
    elem t U single bonding = 0 ∧ elem t U single antibonding = 0 := by
  have h2 : √2 ^ 2 = (2 : ℝ) := Real.sq_sqrt (by norm_num)
  have ex : ∀ a b : Fin 3 → ℝ, elem t U a b = a 0 * (-(√2 * t * b 1) - √2 * t * b 2) +
      a 1 * (-(√2 * t * b 0) + U * b 1) + a 2 * (-(√2 * t * b 0) + U * b 2) := by
    intro a b
    obtain ⟨a0, a1, a2⟩ := singletH_mulVec t U b
    rw [elem, dotProduct, Fin.sum_univ_three, a0, a1, a2]
  simp only [ex, bonding, antibonding, single, Matrix.cons_val]
  refine ⟨?_, ?_, ?_, ?_, ?_, ?_⟩
  · linear_combination (-t) * h2
  · linear_combination t * h2
  · linear_combination U / 2 * h2
  all_goals ring

/-- Closed forms of the ADC(1) and ADC(2) excitation energies of the dimer. -/
theorem adc_values (t U : ℝ) :
    adc1 t U = 2 * t + U / 2 ∧ adc2 t U = 2 * t + U / 2 + U ^ 2 / (16 * t) := by
  obtain ⟨hb, -, hs, hab, -, -⟩ := orbital_elements t U
  obtain ⟨hb0, ha0, -, -, -, -⟩ := orbital_elements t 0
  have h1 : adc1 t U = 2 * t + U / 2 := by
    rw [adc1, hb, hs]
    ring
  refine ⟨h1, ?_⟩
  have hd : (0 / 2 + 2 * t - (0 / 2 - 2 * t) : ℝ) = 4 * t := by ring
  rw [adc2, h1, hab, hb0, ha0, hd]
  ring

/-- ADC(1) underestimates the lowest singlet excitation energy `W` by at most `U²/(16t)`, and the
ADC(2) energy of the singly excited singlet overestimates it by at most `U⁴/(1024t³)`, for `t > 0`
and either sign of `U`. -/
theorem adc_error_bounds {t U W : ℝ} (ht : 0 < t) (hW : IsLeast (excitations t U) W) :
    (0 ≤ W - adc1 t U ∧ W - adc1 t U ≤ U ^ 2 / (16 * t)) ∧
    (0 ≤ adc2 t U - W ∧ adc2 t U - W ≤ U ^ 4 / (1024 * t ^ 3)) := by
  have hWe := hW.unique (lowest_excitation ht U)
  have hR : root t U ^ 2 = U ^ 2 + 16 * t ^ 2 := Real.sq_sqrt (by positivity)
  rw [(adc_values t U).1, (adc_values t U).2, hWe]
  have ha : U ^ 2 = 16 * t * (U ^ 2 / (16 * t)) := by field_simp
  have hb : (U ^ 2 / (16 * t)) ^ 2 = 4 * t * (U ^ 4 / (1024 * t ^ 3)) := by
    field_simp
    ring
  have ha0 : 0 ≤ U ^ 2 / (16 * t) := by positivity
  generalize U ^ 2 / (16 * t) = a at *
  generalize U ^ 4 / (1024 * t ^ 3) = b at *
  -- compare squares to enclose the root between `4t` and `4t + 2a`
  have hlo : 4 * t ≤ root t U :=
    (Real.le_sqrt' (by positivity)).2 (by nlinarith [sq_nonneg U])
  have hhi : root t U ≤ 4 * t + 2 * a :=
    Real.sqrt_le_iff.2 ⟨by positivity, by nlinarith [sq_nonneg a]⟩
  -- the remaining gap is of fourth order in `U`
  have hgap : 4 * t + 2 * a - root t U ≤ 2 * b := by
    have hm : 0 ≤ (4 * t + 2 * a - root t U) * (2 * a + root t U - 4 * t) :=
      mul_nonneg (by linarith) (by linarith)
    have h8 : 8 * t * (4 * t + 2 * a - root t U) ≤ 8 * t * (2 * b) := by nlinarith
    exact le_of_mul_le_mul_left h8 (by positivity)
  refine ⟨⟨?_, ?_⟩, ?_, ?_⟩ <;> linarith

/-- For `t > 0`, the ADC(1) and ADC(2) energies of the singly excited singlet each equal the lowest
singlet excitation energy `W` exactly when `U = 0`. -/
theorem adc_exact_iff {t U W : ℝ} (ht : 0 < t) (hW : IsLeast (excitations t U) W) :
    (W = adc1 t U ↔ U = 0) ∧ (W = adc2 t U ↔ U = 0) := by
  obtain ⟨⟨l1, u1⟩, l2, u2⟩ := adc_error_bounds ht hW
  have hWe := hW.unique (lowest_excitation ht U)
  have hR : root t U ^ 2 = U ^ 2 + 16 * t ^ 2 := Real.sq_sqrt (by positivity)
  refine ⟨⟨fun h => ?_, fun h => ?_⟩, ⟨fun h => ?_, fun h => ?_⟩⟩
  · rw [(adc_values t U).1, hWe] at h
    have hr : root t U = 4 * t := by linarith
    rw [hr] at hR
    exact pow_eq_zero_iff (two_ne_zero) |>.1 (by linarith : U ^ 2 = 0)
  · have hz : U ^ 2 / (16 * t) = 0 := by simp [h]
    linarith
  · rw [(adc_values t U).2, hWe] at h
    have ha : U ^ 2 = 16 * t * (U ^ 2 / (16 * t)) := by field_simp
    have hr : root t U = 4 * t + 2 * (U ^ 2 / (16 * t)) := by linarith
    rw [hr] at hR
    have hsq : (U ^ 2 / (16 * t)) ^ 2 = 0 := by linear_combination hR / 4 + ha / 4
    have hz : U ^ 2 / (16 * t) = 0 := pow_eq_zero_iff (two_ne_zero) |>.1 hsq
    rw [hz, mul_zero] at ha
    exact pow_eq_zero_iff (two_ne_zero) |>.1 ha
  · have hz : U ^ 4 / (1024 * t ^ 3) = 0 := by simp [h]
    linarith

end

end HubbardDimerADC
```

```lean
#print axioms HubbardDimerADC.adc_error_bounds
-- 'HubbardDimerADC.adc_error_bounds' depends on axioms: [propext, Classical.choice, Quot.sound]
#print axioms HubbardDimerADC.adc_exact_iff
-- 'HubbardDimerADC.adc_exact_iff' depends on axioms: [propext, Classical.choice, Quot.sound]
```

### How the proof follows the calculation

`singletH_mulVec` writes out the three components of $Hv$. In `mem_levels_iff`, the local statement `comp` turns the vector equation into the three scalar ones. The forward direction splits on `E = U`; otherwise `hv0` shows $v_0\ne0$, and `key` is the relation $E(E-U)=4t^2$ after cancelling $v_0$. Here `linear_combination` specifies which multiples of the component equations to add. The quadratic is then factored in `hprod`. The reverse direction supplies the explicit eigenvectors, with `even` handling both roots at once.

`lowest_excitation` proves $U<R$ and $-U<R$, identifies the ground level, and compares the three possible values of $E_0+w$. `orbital_elements` computes the matrix elements, using $(\sqrt2)^2=2$ where needed, and `adc_values` assembles $A_1$ and $A_2$.

In `adc_error_bounds`, uniqueness of a least element replaces $W$ by $(U+R)/2$. The facts `ha` and `hb` are $U^2=16ta$ and $a^2=4t\beta$; `generalize` then turns the two fractions into plain variables, with `b` standing for $\beta$. The steps `hlo` and `hhi` enclose $R$ by comparing squares. In `hgap`, the product `hm` is $\delta(2a+R-4t)\ge0$, which is the difference between the two sides of $4a^2\ge8t\delta$; dividing by $8t$ gives $\delta\le2\beta$. The final `linarith` calls halve these estimates.

`adc_exact_iff` substitutes the assumed equality into $R^2=U^2+16t^2$ for one direction, and uses the vanishing error bounds for the other.

For excited-state electronic-structure codes, the result offers a small reference case for the singly excited root, with known error signs and upper bounds on the errors, limited to a two-site, two-electron model in which symmetry isolates the singly excited singlet.
